import Mathlib

/-!
# Two derivatives for the Gibbs bound in the two-site Hubbard model of H₂

H₂ is modelled by two sites with one orbital each, hopping amplitude ts and on-site repulsion, at inverse temperature b = 1/kT. The grand potential of a trial density operator exceeds the equilibrium value by kT times their relative entropy. This is a sum of values of f(x) = x ln x − x + 1 with nonnegative weights, where x is the ratio of a trial eigenvalue to an equilibrium eigenvalue.

The mean-field trial operator is proportional to exp(−b·h), where h contains the hopping and the staggered spin field term −d Σσ σ(n₁σ − n₂σ), with σ = ±1 and site occupations n₁σ, n₂σ. Its one-particle levels are ±Es, with Es = √(ts² + d²). Taken as given are the magnetisation of site 1, ms = ⟨n₁↑ − n₁↓⟩ = (d/Es) tanh(b·Es/2), and −kT ln Tr exp(−b·h) = −(4/b) ln(2 cosh(b·Es/2)). In the theorems, log is the natural logarithm.
-/

open Real

namespace TwoDerivativesForTheGibbsBound

/-- For x > 0, the function f(x) = x ln x − x + 1 has derivative ln x. -/
theorem deriv_relative_entropy_function_eq_log (x : ℝ) (hx : 0 < x) :
    deriv (fun x ↦ x * log x - x + 1) x = log x := by
  have hder : HasDerivAt (fun x ↦ x * log x - x + 1) _ x :=
    (((hasDerivAt_id' _).fun_mul ((hasDerivAt_id' _).log (by positivity))).fun_sub (hasDerivAt_id' _)).add_const 1
  rw [hder.deriv]
  field_simp
  ring

/-- For positive field d, hopping ts and inverse temperature b, the derivative of the mean-field term −(4/b) ln(2 cosh(b√(ts² + d²)/2)) with respect to d, at fixed ts and b, is −2 times the site magnetisation ms. -/
theorem deriv_mean_field_log_trace_term_eq_neg_two_magnetisation (d ts b Es ms : ℝ) (hd : 0 < d) (hts : 0 < ts) (hb : 0 < b)
    (eEs : Es = √(ts ^ 2 + d ^ 2)) (ems : ms = d / Es * tanh (b * Es / 2)) :
    deriv (fun d ↦ (-4) / b * log (2 * cosh (b * √(ts ^ 2 + d ^ 2) / 2))) d = (-2) * ms := by
  subst ems eEs
  have hder : HasDerivAt (fun d ↦ (-4) / b * log (2 * cosh (b * √(ts ^ 2 + d ^ 2) / 2))) _ d :=
    ((((((((hasDerivAt_id' _).fun_pow 2).const_add (ts ^ 2)).sqrt (by positivity)).const_mul b).div_const 2).cosh.const_mul 2).log (by positivity)).const_mul ((-4) / b)
  rw [hder.deriv]
  simp only [Real.sinh_eq, Real.cosh_eq, Real.tanh_eq_sinh_div_cosh]
  field_simp
  ring

end TwoDerivativesForTheGibbsBound
